import Mathlib

/-!
# The corner residual in the edge-based decomposition of an EUV mask field

The normalised scalar near field of a thick EUV mask is assumed to separate as E(x,y) = [g(x) + a(x)]·[h(y) + b(y)], with thin-mask functions g, h and edge corrections a, b. The edge sum gh + ah + gb adds each correction weighted by the thin-mask function of the other coordinate. The variables gs, hs, as1 and bs are the values g(x), h(y), a(x) and b(y) at one point, here taken real.

For a rectangular reflecting line of width ws and length Ls on a black background, every edge is assumed to carry the same correction. Its strength ds is the integral of the correction across one edge, here real and positive, so it adds as much integrated field as moving that edge outward by ds. The zero-frequency amplitude, the field integrated over the plane, is then (ws + 2·ds)(Ls + 2·ds).
-/

open Real

namespace TheCornerResidualInTheEdge

/-- At a point, the separable field minus the edge sum equals the product as1·bs of the two edge corrections. -/
theorem field_minus_edge_sum_eq_product_of_corrections (gs hs as1 bs : ℝ) :
    (gs + as1) * (hs + bs) - (gs * hs + as1 * hs + gs * bs) = as1 * bs := by
  ring

/-- The zero-frequency amplitude of the rectangular line, less the area term ws·Ls and the perimeter term 2·ds·(ws + Ls), equals the corner term 4·ds². -/
theorem amplitude_minus_area_and_perimeter_terms_eq_corner_term (ws ds Ls : ℝ) (hws : 0 < ws) (hds : 0 < ds) (hLs : 0 < Ls) :
    (ws + 2 * ds) * (Ls + 2 * ds) - ws * Ls - 2 * ds * (ws + Ls) = 4 * ds ^ 2 := by
  ring

end TheCornerResidualInTheEdge
